import Mathlib

/-!
# Klein factors in a finite nanotube: backscattering energy and a completed square

A nanotube ring of length L has four species of right- and left-moving electrons with linear dispersion and velocity v. A channel with N particles relative to the filled sea has number energy εN², where ε = πħv/L. In bosonisation, Klein factors change these numbers by one. The backscattering considered turns a left mover of species 1 into a right mover, and a right mover of species 2 into a left mover.

The initial numbers are n1 (right, species 1), n2 (left, species 1), n3 (left, species 2) and n4 (right, species 2). For the grand-canonical average over one free channel, n is its particle number, w = βε with β = 1/(k_B T), and s = τ/β with τ the imaginary time. Physical particle numbers are integers of either sign; the theorems are stated for positive real values.
-/

open Real

namespace KleinFactorsInAFiniteNanotube

/-- For positive n1, n2, n3, n4, raising n1 and n3 by one and lowering n2 and n4 by one changes the sum of their squares, the number energy in units of ε, by 4 + 2(n1 − n2 + n3 − n4). -/
theorem backscattering_number_energy_change (n1 n2 n3 n4 : ℝ) (hn1 : 0 < n1) (hn2 : 0 < n2) (hn3 : 0 < n3) (hn4 : 0 < n4) :
    (n1 + 1) ^ 2 + (n2 - 1) ^ 2 + (n3 + 1) ^ 2 + (n4 - 1) ^ 2 - n1 ^ 2 - n2 ^ 2 - n3 ^ 2 - n4 ^ 2 = 4 + 2 * (n1 - n2 + n3 - n4) := by
  ring

/-- For positive w, s and n, the exponent of the Boltzmann weight exp(−wn²) times the imaginary-time Klein factor weight exp(−ws(2n + 1)) equals −w(n + s)² − ws(1 − s). -/
theorem klein_factor_exponent_complete_square (w s n : ℝ) (hw : 0 < w) (hs : 0 < s) (hn : 0 < n) :
    (-w) * n ^ 2 - w * s * (2 * n + 1) = (-w) * (n + s) ^ 2 - w * s * (1 - s) := by
  ring

end KleinFactorsInAFiniteNanotube
